import Mathlib

/-!
# Boson tunnelling in a ν = 1/2 constriction: transmission and conductance maximum

Two chiral edges of a ν = 1/2 bosonic Laughlin liquid are coupled by local tunnelling, b·cos(φ) + ws·cos(2φ), of quasiparticles and whole bosons respectively (φ is the odd edge mode; ħ = k_B = 1). Taken as given are the transmission (ω·cos(ωτ) − T_B·sin(ωτ))²/(ω² + T_B²) and, for small T_B|τ|, the estimated temperature T* of the conductance maximum, T*³ = 3T_B/(8πτ²). Here T_B is the crossover scale, and τ is half the transit-time difference between two Majorana modes, caused by boson tunnelling.

In the first theorem, w is the frequency ω, b is T_B and t is τ. In the second, b and ws are the tunnelling amplitudes above, vs is the edge velocity and aa is the short-distance cutoff length. To lowest order in the amplitudes, T_B = π·aa·b²/vs and τ = 2π·aa²·ws/vs².
-/

open Real

namespace BosonTunnellingInAConstrictionTransmission

/-- For positive ω and T_B, the derivative of the transmission with respect to τ at τ = 0, at fixed T_B, is −2T_B times ω²/(ω² + T_B²), the transmission without boson tunnelling. -/
theorem transmission_derivative_at_zero_delay (w b : ℝ) (hw : 0 < w) (hb : 0 < b) :
    deriv (fun t ↦ (w * cos (w * t) - b * sin (w * t)) ^ 2 / (w ^ 2 + b ^ 2)) 0 = (-2) * b * w ^ 2 / (w ^ 2 + b ^ 2) := by
  have hder : HasDerivAt (fun t ↦ (w * cos (w * t) - b * sin (w * t)) ^ 2 / (w ^ 2 + b ^ 2)) _ 0 :=
    (((((hasDerivAt_id' _).const_mul w).cos.const_mul w).fun_sub (((hasDerivAt_id' _).const_mul w).sin.const_mul b)).fun_pow 2).div_const (w ^ 2 + b ^ 2)
  rw [hder.deriv]
  simp
  ring

/-- For positive parameters, with the lowest-order expressions for T_B and τ inserted in T*³ = 3T_B/(8πτ²), the cube of the ratio of T* to the cutoff energy vs/aa equals 3b²/(32π²·ws²), where b and ws are the quasiparticle and boson tunnelling amplitudes. -/
theorem cubed_ratio_of_peak_temperature_to_cutoff (b vs aa ws : ℝ) (hb : 0 < b) (hvs : 0 < vs) (haa : 0 < aa) (hws : 0 < ws) :
    3 * (π * aa * b ^ 2 / vs) / (8 * π * (2 * π * aa ^ 2 * ws / vs ^ 2) ^ 2) * (aa / vs) ^ 3 = 3 * b ^ 2 / (32 * π ^ 2 * ws ^ 2) := by
  field_simp
  ring

end BosonTunnellingInAConstrictionTransmission
